import Mathlib

/-!
# Residual chlorine during the water pulse of HfO₂ atomic layer deposition

The water pulse in HfO₂ atomic layer deposition is modelled as one reversible exchange, Hf–Cl* + H₂O(g) ⇌ Hf–OH* + HCl(g), where a star marks a surface site. Sites are identical and independent, gases are ideal, and temperature and partial pressures are constant. The chlorinated fraction θ starts at 1 and obeys the mass-action law dθ/dt = −aa·θ + bb·(1 − θ), where t is the time since the pulse began.

The chlorine removal rate per chlorinated site is aa = ks·ps, with ks the forward rate constant and ps the water pressure. The readsorption rate per hydroxylated site is bb = ks·qs/Ks, with qs the HCl pressure and Ks the equilibrium constant of the exchange; detailed balance fixes the reverse rate constant as ks/Ks. All these rates, constants and pressures are positive.
-/

open Real

namespace ResidualChlorineDuringTheWaterPulse

/-- For t > 0, the chlorinated fraction θ(t) = θ_eq + (1 − θ_eq)·exp(−(aa + bb)·t), with θ_eq = bb/(aa + bb), satisfies the rate equation with readsorption, dθ/dt = −aa·θ + bb·(1 − θ). -/
theorem chlorinated_fraction_solves_rate_equation (aa bb t : ℝ) (haa : 0 < aa) (hbb : 0 < bb) (ht : 0 < t) :
    deriv (fun t ↦ bb / (aa + bb) + (1 - bb / (aa + bb)) * exp ((-(aa + bb)) * t)) t = (-aa) * (bb / (aa + bb) + (1 - bb / (aa + bb)) * exp ((-(aa + bb)) * t)) + bb * (1 - bb / (aa + bb) - (1 - bb / (aa + bb)) * exp ((-(aa + bb)) * t)) := by
  have hder : HasDerivAt (fun t ↦ bb / (aa + bb) + (1 - bb / (aa + bb)) * exp ((-(aa + bb)) * t)) _ t :=
    (((hasDerivAt_id' _).const_mul (-(aa + bb))).exp.const_mul (1 - bb / (aa + bb))).const_add (bb / (aa + bb))
  rw [hder.deriv]
  field_simp
  ring

/-- At t = 0, the expression θ(t) = θ_eq + (1 − θ_eq)·exp(−(aa + bb)·t), with θ_eq = bb/(aa + bb), equals 1, a fully chlorinated surface. -/
theorem chlorinated_fraction_starts_at_one (aa bb : ℝ) (haa : 0 < aa) (hbb : 0 < bb) :
    bb / (aa + bb) + (1 - bb / (aa + bb)) * exp ((-(aa + bb)) * 0) = 1 := by
  norm_num

/-- With aa = ks·ps and bb = ks·qs/Ks, the equilibrium chlorinated fraction bb/(aa + bb) equals 1/(1 + Ks·ps/qs), which does not depend on the forward rate constant ks at fixed Ks. -/
theorem equilibrium_chlorinated_fraction_from_pressures (Ks ks ps qs : ℝ) (hKs : 0 < Ks) (hks : 0 < ks) (hps : 0 < ps) (hqs : 0 < qs) :
    ks * qs / Ks / (ks * ps + ks * qs / Ks) = 1 / (1 + Ks * ps / qs) := by
  field_simp
  ring

end ResidualChlorineDuringTheWaterPulse
